# Raising J Lowers a Nonzero Moment in a Quartic Landau Model with the FLL Hubbard Correction

Let \(b>0\), let \(D\ge 1\) be an integer, and let \(a,U,J\) be real. Consider the energy

\[
E_J(M)=aM^2+bM^4-\frac{(U-J)M^2}{4D}
\]

of a magnetic moment \(M\). If \(J<J'\), \(M\) minimizes \(E_J\) and \(M'\) minimizes \(E_{J'}\), both over all real moments, then \(|M'|\le|M|\), and \(|M'|<|M|\) whenever \(M\ne0\).

Here \(D\) is the number of orbitals in a correlated shell, \(U\) the on-site repulsion and \(J\) the exchange parameter. The coefficient \(a\) measures the uncorrected energy's resistance to a small moment, and \(b>0\) is the quartic stiffness that keeps the moment finite. The last term is the moment-dependent part of the Hubbard correction with fully localized limit (FLL) double counting, taken in its spin-dependent form, which is meant for a spin-polarized functional. The result gives the direction in which a DFT+U moment responds to \(J\), within a model whose only variable is \(M\), with uniform occupations and \(a,b,U\) held fixed.

## The moment-dependent part of the correction

Let \(n_{m\sigma}\) be the occupation of orbital \(m\) with spin \(\sigma\), and put \(N_\sigma=\sum_m n_{m\sigma}\). In the simplified, orbital-averaged form of the interaction, opposite spins repel with strength \(U\), equal spins in distinct orbitals with \(U-J\). Since

\[
\sum_{m\ne m'}n_{m\sigma}n_{m'\sigma}=N_\sigma^2-\sum_m n_{m\sigma}^2,
\]

the Hubbard energy is

\[
UN_\uparrow N_\downarrow+\frac{U-J}{2}\sum_\sigma\Big(N_\sigma^2-\sum_m n_{m\sigma}^2\Big).
\]

With \(N=N_\uparrow+N_\downarrow\), the FLL double counting is

\[
\frac U2N(N-1)-\frac J2\sum_\sigma N_\sigma(N_\sigma-1)
=UN_\uparrow N_\downarrow+\frac{U-J}{2}\sum_\sigma(N_\sigma^2-N_\sigma).
\]

Subtraction leaves

\[
\frac{U-J}{2}\sum_{m,\sigma}(n_{m\sigma}-n_{m\sigma}^2).
\]

Now let the occupations be uniform within each spin, \(n_{m\uparrow}=(N+M)/(2D)\) and \(n_{m\downarrow}=(N-M)/(2D)\), so that \(M=N_\uparrow-N_\downarrow\). The occupations sum to \(N\) and their squares to \((N^2+M^2)/(2D)\). The correction becomes

\[
\frac{U-J}{2}\Big(N-\frac{N^2}{2D}\Big)-\frac{(U-J)M^2}{4D}.
\]

At fixed \(N\) only the second term affects the choice of \(M\). It favours a moment when \(U>J\), and raising \(J\) weakens it. This direction depends on the double counting, which here contains \(N_\uparrow\) and \(N_\downarrow\) separately. A double counting that depends on \(N\) alone would leave the moment-dependent part of the Hubbard energy itself, \(-(U+(D-1)J)M^2/(4D)\), and for \(D>1\) raising \(J\) would then favour a moment.

## Comparing the minimizers

The weak inequality needs no quartic form. Replace \(aM^2+bM^4\) by any function \(F(M)\). Minimality at \(J\) and at \(J'\) gives

\[
\begin{aligned}
F(M)-\frac{(U-J)M^2}{4D}&\le F(M')-\frac{(U-J)M'^2}{4D},\\
F(M')-\frac{(U-J')M'^2}{4D}&\le F(M)-\frac{(U-J')M^2}{4D}.
\end{aligned}
\]

Adding the two eliminates \(F\) and leaves \((J'-J)(M'^2-M^2)\le0\), hence \(|M'|\le|M|\).

For strictness, put \(c=(U-J)/(4D)-a\), so that \(E_J(x)=bx^4-cx^2\). If \(c>0\), choose \(y\) with \(y^2=c/(2b)\). Then

\[
E_J(x)-E_J(y)=bx^4-2by^2x^2+by^4=b(x^2-y^2)^2.
\]

If \(c\le0\), choose \(y=0\); then \(E_J(x)-E_J(0)=bx^4-cx^2\ge bx^4\). In both cases the energy at \(x\) lies above that at \(y\) by at least \(b(x^2-y^2)^2\), so \(M\) is a minimizer exactly when \(M^2=y^2\), that is, when

\[
8bDM^2=\max(0,\,U-J-4aD).
\]

A nonzero moment therefore requires \(U-J>4aD\). Above this threshold, raising \(J\) strictly lowers the right-hand side, and with it \(|M|\).

For a single orbital, \(D=1\), there are no equal-spin pairs in distinct orbitals, and \(J\) enters only through the double counting. The moment is nonzero when \(U-J>4a\), with \(M^2=(U-J-4a)/(8b)\).

## Moments with an upper bound

A real shell cannot hold an arbitrarily large moment. Suppose only \(|x|\le|m|\) is allowed, where \(m\) now denotes a moment. From

\[
E_J(x)-E_J(m)=(m^2-x^2)\big(c-b(m^2+x^2)\big)
\]

and \(m^2+x^2\le2m^2\), the saturated moment \(m\) is a minimizer whenever \(2bm^2\le c\), or equivalently \(8bDm^2\le U-J-4aD\). If this holds with room to spare and \(m\ne0\), a small rise in \(J\) leaves \(m\) a minimizer. The weak inequality survives the bound, but the strict one can fail.

## The correction in Lean

```lean
import Mathlib

open Finset

namespace HubbardDoubleCounting

noncomputable section
```

Occupations are functions `Fin D → ℝ`, one for each spin. They are the diagonal occupations in a fixed orbital basis, and they are not restricted to lie between 0 and 1.

```lean
/-- Sum of products of occupations over ordered pairs of distinct orbitals. -/
def pairSum {D : ℕ} (n : Fin D → ℝ) : ℝ :=
  ∑ m, ∑ m', if m = m' then 0 else n m * n m'
```

The sum runs over ordered pairs, so each pair of orbitals is counted twice. The factor \(1/2\) in the next definition compensates for this.

```lean
/-- Hubbard energy of a shell with occupations `up` and `dn`: repulsion `U` between opposite
spins and `U - J` between equal spins in distinct orbitals. -/
def hubbardEnergy {D : ℕ} (U J : ℝ) (up dn : Fin D → ℝ) : ℝ :=
  U * ∑ m, ∑ m', up m * dn m' + (U - J) / 2 * (pairSum up + pairSum dn)
```

The double counting depends only on the two spin totals, `Nu` and `Nd`.

```lean
/-- Fully localized limit (FLL) double counting for `Nu` spin-up and `Nd` spin-down electrons. -/
def fllDoubleCounting (U J Nu Nd : ℝ) : ℝ :=
  U / 2 * (Nu + Nd) * (Nu + Nd - 1) - J / 2 * (Nu * (Nu - 1) + Nd * (Nd - 1))
```

The correction is the difference of the two energies, with the totals computed from the occupations.

```lean
/-- The Hubbard correction: Hubbard energy minus FLL double counting. -/
def hubbardCorrection {D : ℕ} (U J : ℝ) (up dn : Fin D → ℝ) : ℝ :=
  hubbardEnergy U J up dn - fllDoubleCounting U J (∑ m, up m) (∑ m, dn m)
```

The next definition keeps only the moment-dependent part and adds it to an arbitrary magnetic energy `F`. This is where the charge is taken as fixed and the occupations as uniform.

```lean
/-- A magnetic energy `F` with the moment-dependent part of the uniform-occupation FLL
correction, for a shell of `D ≥ 1` orbitals. -/
def correctedEnergy (F : ℝ → ℝ) (U J : ℝ) (D : ℕ) (M : ℝ) : ℝ :=
  F M - (U - J) * M ^ 2 / (4 * D)
```

Choosing the quartic `F` gives \(E_J(M)\), written `landauEnergy a b U J D M`.

```lean
/-- The quartic Landau energy `a M² + b M⁴` with the FLL correction, for `D ≥ 1` orbitals. -/
def landauEnergy (a b U J : ℝ) (D : ℕ) (M : ℝ) : ℝ :=
  correctedEnergy (fun m => a * m ^ 2 + b * m ^ 4) U J D M
```

The first lemma writes the sum over distinct orbitals as the full double sum minus its diagonal, and recognises the full sum as a squared total.

```lean
/-- The sum over distinct orbitals is the squared total occupation minus the sum of squares. -/
theorem pairSum_eq {D : ℕ} (n : Fin D → ℝ) :
    pairSum n = (∑ m, n m) ^ 2 - ∑ m, n m ^ 2 := by
  have h : ∀ m m' : Fin D, (if m = m' then 0 else n m * n m')
      = n m * n m' - (if m = m' then n m * n m' else 0) := by
    intro m m'
    split_ifs <;> simp
  unfold pairSum
  simp only [h, Finset.sum_sub_distrib, Finset.sum_ite_eq, Finset.mem_univ, if_true]
  rw [sq, Finset.sum_mul_sum]
  simp only [sq]
```

With this identity applied to each spin, the cancellation against the double counting is left to `ring`.

```lean
/-- After FLL double counting, the Hubbard correction is `(U - J)/2` times the sum of `n - n²`
over all spin orbitals. -/
theorem hubbardCorrection_eq {D : ℕ} (U J : ℝ) (up dn : Fin D → ℝ) :
    hubbardCorrection U J up dn
      = (U - J) / 2 * ∑ m, ((up m - up m ^ 2) + (dn m - dn m ^ 2)) := by
  unfold hubbardCorrection hubbardEnergy fllDoubleCounting
  rw [pairSum_eq, pairSum_eq, ← Finset.sum_mul_sum]
  simp only [Finset.sum_add_distrib, Finset.sum_sub_distrib]
  ring
```

For uniform occupations each sum becomes \(D\) times a constant. The hypothesis `hD` allows the denominators to be cleared by `field_simp`. The resulting theorem justifies the term used in `correctedEnergy`.

```lean
/-- For uniform occupations with charge `N` and moment `M`, the Hubbard correction is a term
independent of `M` minus `(U - J) M² / (4D)`. -/
theorem hubbardCorrection_uniform {D : ℕ} (hD : 1 ≤ D) (U J N M : ℝ) :
    hubbardCorrection U J (fun _ : Fin D => (N + M) / (2 * D)) (fun _ => (N - M) / (2 * D))
      = (U - J) / 2 * (N - N ^ 2 / (2 * D)) - (U - J) * M ^ 2 / (4 * D) := by
  have hD' : (D : ℝ) ≠ 0 := by
    exact_mod_cast (by omega : D ≠ 0)
  rw [hubbardCorrection_eq]
  simp only [Finset.sum_const, Finset.card_univ, Fintype.card_fin, nsmul_eq_mul]
  field_simp
  ring
```

## Minimizers in Lean

The weak inequality is stated for any `F` and any set `S` of allowed moments, so it covers bounded moments too. The hypotheses `hMS` and `hMS'` place `M` and `M'` in `S`, and `hM` and `hM'` say that no moment in `S` has lower energy, so both are global minimizers on `S`; that minimizers exist is assumed here. `F` and `U` are the same at both values of \(J\). In the proof, `h1` and `h2` are the two minimality inequalities, and `h3` is their sum after `F` has cancelled.

```lean
/-- For any magnetic energy `F` and any set `S` of allowed moments, raising `J` never increases
the magnitude of the minimizing moment. -/
theorem moment_antitone {F : ℝ → ℝ} {S : Set ℝ} {U J J' M M' : ℝ} {D : ℕ} (hD : 1 ≤ D)
    (hJ : J < J') (hMS : M ∈ S) (hMS' : M' ∈ S)
    (hM : ∀ x ∈ S, correctedEnergy F U J D M ≤ correctedEnergy F U J D x)
    (hM' : ∀ x ∈ S, correctedEnergy F U J' D M' ≤ correctedEnergy F U J' D x) :
    |M'| ≤ |M| := by
  have hD' : (0 : ℝ) < D := by exact_mod_cast hD
  have h1 := hM M' hMS'
  have h2 := hM' M hMS
  unfold correctedEnergy at h1 h2
  -- adding the two minimality inequalities eliminates `F`
  have h3 : (J' - J) * (M' ^ 2 - M ^ 2) / (4 * D) ≤ 0 := by
    have e : (J' - J) * (M' ^ 2 - M ^ 2) / (4 * D)
        = (U - J) * M' ^ 2 / (4 * D) - (U - J) * M ^ 2 / (4 * D)
          + ((U - J') * M ^ 2 / (4 * D) - (U - J') * M' ^ 2 / (4 * D)) := by ring
    rw [e]
    linarith
  rw [div_le_iff₀ (by positivity), zero_mul] at h3
  apply sq_le_sq.mp
  by_contra hlt
  have h4 : 0 < M' ^ 2 - M ^ 2 := by linarith [not_le.mp hlt]
  linarith [mul_pos (sub_pos.mpr hJ) h4]
```

The next lemma is the lower bound \(b(x^2-y^2)^2\). Like every theorem after it, it assumes \(b>0\) and \(D\ge1\), as `hb` and `hD`. The number `c` is the one used above, and `hE` rewrites the energy as \(bz^4-cz^2\). The two cases of `rcases` are the two signs of \(c\): in the first \(y^2=0\), and in the second \(c=2by^2\) turns the bound into an equality.

```lean
/-- If `8bD y² = max(0, U - J - 4aD)`, the energy at any moment `x` exceeds that at `y` by at
least `b (x² - y²)²`. -/
theorem landau_gap {a b U J y : ℝ} {D : ℕ} (hb : 0 < b) (hD : 1 ≤ D)
    (hy : 8 * b * D * y ^ 2 = max 0 (U - J - 4 * a * D)) (x : ℝ) :
    b * (x ^ 2 - y ^ 2) ^ 2 ≤ landauEnergy a b U J D x - landauEnergy a b U J D y := by
  have hD' : (0 : ℝ) < D := by exact_mod_cast hD
  obtain ⟨c, hc⟩ : ∃ c : ℝ, U - J - 4 * a * D = c * (4 * D) :=
    ⟨(U - J - 4 * a * D) / (4 * D), by field_simp⟩
  have hE : ∀ z, landauEnergy a b U J D z = b * z ^ 4 - c * z ^ 2 := by
    intro z
    have hu : U - J = (c + a) * (4 * D) := by linarith
    simp only [landauEnergy, correctedEnergy]
    rw [hu]
    field_simp
    ring
  rw [hE, hE]
  rcases le_total (U - J - 4 * a * D) 0 with hk | hk
  · -- no instability: the moment vanishes
    rw [max_eq_left hk] at hy
    have hp : 8 * b * (D : ℝ) ≠ 0 := by positivity
    have hy2 : y ^ 2 = 0 := (mul_eq_zero.mp hy).resolve_left hp
    have hy4 : y ^ 4 = 0 := by
      calc y ^ 4 = (y ^ 2) ^ 2 := by ring
        _ = 0 := by rw [hy2]; ring
    have hc0 : c ≤ 0 := by
      by_contra h
      have := mul_pos (not_le.mp h) (by positivity : (0 : ℝ) < 4 * D)
      linarith
    rw [hy2, hy4]
    nlinarith [mul_nonneg (neg_nonneg.mpr hc0) (sq_nonneg x)]
  · -- at or above threshold: complete the square
    rw [max_eq_right hk] at hy
    have hc2 : c = 2 * b * y ^ 2 := by
      apply mul_right_cancel₀ (by positivity : (4 * (D : ℝ)) ≠ 0)
      linarith
    rw [hc2]
    apply le_of_eq
    ring
```

To characterise the minimizers, the forward direction constructs a suitable `y` with a square root. Minimality of `M` and the lower bound then force \((M^2-y^2)^2=0\). The converse holds because the lower bound is nonnegative. Since such a `y` always exists, the quartic energy always has a minimizer.

```lean
/-- A moment `M` minimizes the corrected Landau energy exactly when
`8bD M² = max(0, U - J - 4aD)`. -/
theorem minimizer_iff {a b U J M : ℝ} {D : ℕ} (hb : 0 < b) (hD : 1 ≤ D) :
    (∀ x, landauEnergy a b U J D M ≤ landauEnergy a b U J D x)
      ↔ 8 * b * D * M ^ 2 = max 0 (U - J - 4 * a * D) := by
  have hD' : (0 : ℝ) < D := by exact_mod_cast hD
  constructor
  · intro h
    have hp : 0 < 8 * b * (D : ℝ) := by positivity
    obtain ⟨y, hy⟩ : ∃ y : ℝ, 8 * b * D * y ^ 2 = max 0 (U - J - 4 * a * D) := by
      refine ⟨√(max 0 (U - J - 4 * a * D) / (8 * b * D)), ?_⟩
      rw [Real.sq_sqrt (div_nonneg (le_max_left _ _) hp.le)]
      exact mul_div_cancel₀ _ hp.ne'
    have hg := landau_gap hb hD hy M
    have hz : (M ^ 2 - y ^ 2) ^ 2 = 0 := by
      apply le_antisymm _ (sq_nonneg _)
      by_contra hn
      linarith [mul_pos hb (not_le.mp hn), h y]
    have hs : M ^ 2 = y ^ 2 := sub_eq_zero.mp (pow_eq_zero_iff two_ne_zero |>.mp hz)
    rw [hs, hy]
  · intro h x
    have hg := landau_gap hb hD h x
    linarith [mul_nonneg hb.le (sq_nonneg (x ^ 2 - M ^ 2))]
```

The threshold follows by evaluating the maximum on either side of \(U-J=4aD\).

```lean
/-- A minimizing moment is nonzero exactly when `U - J` exceeds `4aD`. -/
theorem moment_ne_zero_iff {a b U J M : ℝ} {D : ℕ} (hb : 0 < b) (hD : 1 ≤ D)
    (hM : ∀ x, landauEnergy a b U J D M ≤ landauEnergy a b U J D x) :
    M ≠ 0 ↔ 4 * a * D < U - J := by
  have hD' : (0 : ℝ) < D := by exact_mod_cast hD
  have h := (minimizer_iff hb hD).mp hM
  constructor
  · intro h0
    by_contra hn
    rw [max_eq_left (by linarith [not_lt.mp hn])] at h
    have : 0 < 8 * b * D * M ^ 2 := by positivity
    linarith
  · rintro hk rfl
    rw [max_eq_right (by linarith)] at h
    linarith
```

The main theorem combines these results. Its minimality hypotheses range over all real `x`, so it compares global minima. In this quartic model every local minimum is also global; above threshold the only other stationary point is the local maximum at zero moment, which the hypotheses exclude. The weak part applies `moment_antitone` with every real moment allowed. For the strict part, `M ≠ 0` places \(U-J\) above the threshold \(4aD\), `h3` shows that the maximum strictly decreases, and division by the positive factor \(8bD\) compares the squared moments.

```lean
/-- Raising `J` does not increase the magnitude of the minimizing moment of the corrected Landau
energy, and strictly reduces it when the moment at the smaller `J` is nonzero. -/
theorem raising_J_reduces_moment {a b U J J' M M' : ℝ} {D : ℕ} (hb : 0 < b) (hD : 1 ≤ D)
    (hJ : J < J')
    (hM : ∀ x, landauEnergy a b U J D M ≤ landauEnergy a b U J D x)
    (hM' : ∀ x, landauEnergy a b U J' D M' ≤ landauEnergy a b U J' D x) :
    |M'| ≤ |M| ∧ (M ≠ 0 → |M'| < |M|) := by
  have hD' : (0 : ℝ) < D := by exact_mod_cast hD
  refine ⟨moment_antitone hD hJ (Set.mem_univ M) (Set.mem_univ M')
    (fun x _ => hM x) (fun x _ => hM' x), fun h0 => ?_⟩
  have hk := (moment_ne_zero_iff hb hD hM).mp h0
  have h1 := (minimizer_iff hb hD).mp hM
  have h2 := (minimizer_iff hb hD).mp hM'
  -- above threshold the squared moment strictly follows `U - J`
  have h3 : max 0 (U - J' - 4 * a * D) < max 0 (U - J - 4 * a * D) := by
    rw [max_eq_right (by linarith : 0 ≤ U - J - 4 * a * D)]
    exact max_lt (by linarith) (by linarith)
  rw [← h1, ← h2] at h3
  exact sq_lt_sq.mp (lt_of_mul_lt_mul_left h3 (by positivity))
```

The last theorem treats bounded moments. The identity `e` is the factorisation derived above, and `hf` shows that the product is nonnegative. Applied at two values of \(J\) that both satisfy `hs`, with \(m\ne0\), it gives the same nonzero minimizer twice.

```lean
/-- If moments are bounded in magnitude by `|m|` and `U - J - 4aD` is at least `8bD m²`, the
saturated moment `m` minimizes the corrected Landau energy. -/
theorem saturated_moment {a b U J m : ℝ} {D : ℕ} (hb : 0 < b) (hD : 1 ≤ D)
    (hs : 8 * b * D * m ^ 2 ≤ U - J - 4 * a * D) (x : ℝ) (hx : |x| ≤ |m|) :
    landauEnergy a b U J D m ≤ landauEnergy a b U J D x := by
  have hD' : (0 : ℝ) < D := by exact_mod_cast hD
  have hx2 : x ^ 2 ≤ m ^ 2 := sq_le_sq.mpr hx
  have hc : 2 * b * m ^ 2 ≤ (U - J) / (4 * D) - a := by
    have : 2 * b * m ^ 2 + a ≤ (U - J) / (4 * D) := by
      rw [le_div_iff₀ (by positivity)]
      linarith
    linarith
  have hbx := mul_le_mul_of_nonneg_left hx2 hb.le
  have hf : 0 ≤ (m ^ 2 - x ^ 2) * ((U - J) / (4 * D) - a - b * (m ^ 2 + x ^ 2)) :=
    mul_nonneg (by linarith) (by linarith)
  have e : landauEnergy a b U J D x - landauEnergy a b U J D m
      = (m ^ 2 - x ^ 2) * ((U - J) / (4 * D) - a - b * (m ^ 2 + x ^ 2)) := by
    simp only [landauEnergy, correctedEnergy]
    ring
  linarith

end

end HubbardDoubleCounting
```

```lean
#print axioms HubbardDoubleCounting.hubbardCorrection_uniform
#print axioms HubbardDoubleCounting.raising_J_reduces_moment
#print axioms HubbardDoubleCounting.saturated_moment
```

```
'HubbardDoubleCounting.hubbardCorrection_uniform' depends on axioms: [propext, Classical.choice, Quot.sound]
'HubbardDoubleCounting.raising_J_reduces_moment' depends on axioms: [propext, Classical.choice, Quot.sound]
'HubbardDoubleCounting.saturated_moment' depends on axioms: [propext, Classical.choice, Quot.sound]
```
